import Mathlib

/-!
# Electroless Ni–B plating: Tafel mixed potential and reactant depletion

Electroless nickel plating with dimethylamine borane (DMAB) is modelled by two Tafel lines, anodic for DMAB and cathodic for nickel, whose current densities balance at the mixed potential. sa and sc are the positive anodic and cathodic slopes (potential change per factor e in current). eR and eM are the equilibrium potentials, lR and lM the natural logarithms of the exchange current densities (R: DMAB, M: nickel), at bulk composition.

p and q are the undepleted plating current density divided by the diffusion-limited current densities of DMAB and nickel(II), respectively; w = sa/(sa+sc).

For steady diffusion to an isolated hemispherical seed of radius a on an inert plane, the concentration relative to bulk is taken as 1−(1−u)a/r, where r is the distance from the centre and u the surface-to-bulk concentration ratio.
-/

open Real

namespace ElectrolessNiBPlatingTafelMixed

/-- At the potential E_T = (sc·eR + sa·eM + sa·sc·(lM − lR))/(sa + sc), the anodic Tafel line gives the logarithmic current density (eM − eR + sa·lR + sc·lM)/(sa + sc). -/
theorem log_anodic_current_at_tafel_mixed_potential (sa sc eR eM lR lM : ℝ) (hsa : 0 < sa) (hsc : 0 < sc) :
    lR + ((sc * eR + sa * eM + sa * sc * (lM - lR)) / (sa + sc) - eR) / sa = (eM - eR + sa * lR + sc * lM) / (sa + sc) := by
  field_simp
  ring

/-- At the same potential E_T, the cathodic Tafel line gives the same logarithmic current density, (eM − eR + sa·lR + sc·lM)/(sa + sc). -/
theorem log_cathodic_current_at_tafel_mixed_potential (sa sc eR eM lR lM : ℝ) (hsa : 0 < sa) (hsc : 0 < sc) :
    lM - ((sc * eR + sa * eM + sa * sc * (lM - lR)) / (sa + sc) - eM) / sc = (eM - eR + sa * lR + sc * lM) / (sa + sc) := by
  field_simp
  ring

/-- With weights w and 1 − w, the mean square of the current ratios p and q minus the square of their mean equals w(1 − w)(p − q)². -/
theorem weighted_variance_of_depletion_ratios (p q w : ℝ) (hp : 0 < p) (hq : 0 < q) (hw : 0 < w) :
    w * p ^ 2 + (1 - w) * q ^ 2 - (w * p + (1 - w) * q) ^ 2 = w * (1 - w) * (p - q) ^ 2 := by
  ring

/-- For the profile around the hemispherical seed, r² times the radial derivative of the relative concentration equals (1 − u)a at every r > 0. -/
theorem radius_squared_times_concentration_gradient_is_constant (r a u : ℝ) (hr : 0 < r) (ha : 0 < a) (hu : 0 < u) :
    r ^ 2 * deriv (fun r ↦ 1 - (1 - u) * a / r) r = (1 - u) * a := by
  have hder : HasDerivAt (fun r ↦ 1 - (1 - u) * a / r) _ r :=
    ((hasDerivAt_const _ ((1 - u) * a)).fun_div (hasDerivAt_id' _) (by positivity)).const_sub 1
  rw [hder.deriv]
  field_simp
  ring

/-- At the surface of the seed, r = a, the radial derivative of the relative concentration equals (1 − u)/a. -/
theorem concentration_gradient_at_seed_surface (a u : ℝ) (ha : 0 < a) (hu : 0 < u) :
    deriv (fun r ↦ 1 - (1 - u) * a / r) a = (1 - u) / a := by
  have hder : HasDerivAt (fun r ↦ 1 - (1 - u) * a / r) _ a :=
    ((hasDerivAt_const _ ((1 - u) * a)).fun_div (hasDerivAt_id' _) (by positivity)).const_sub 1
  rw [hder.deriv]
  field_simp
  ring

end ElectrolessNiBPlatingTafelMixed
